import Mathlib

/-!
# Cycle rate and current of a Coulomb-coupled double-dot heat engine

A conductor dot (leads L, R; temperature T; bias V) and a gate dot (reservoir temperature T_g) repel with energy E_C. The stationary master-equation expressions for the charge-cycle rate and the current I are premises. GL0, GR0, GL1, GR1 are the lead tunnel rates at gate charge 0, 1; La is their asymmetry Λ.

After the first theorem, levels are centred, barriers mirror-symmetric, the total lead rate G and gate rate γ charge-independent, and ua = tanh(E_C/4kT_g). Write t₋ = tanh((E_C−eV)/4kT), t₊ = tanh((E_C+eV)/4kT).

In the cycle-rate theorem, q = γ and ta = ((1+Λ)t₋+(1−Λ)t₊)/2; (1±ta)/2 are the rate-weighted lead Fermi functions at gate charge 0, 1, and (1±ua)/2 the gate reservoir's at conductor charge 0, 1.

In the two current theorems, ta = t₋, tb = t₊, I8 = 8I/e, and q is the series rate Γ_r = Gγ/(G+γ).
-/

open Real

namespace CycleRateAndCurrentOfA

/-- For positive tunnel rates, the asymmetry Λ, the left lead's share of the total rate at gate charge 0 minus its share at gate charge 1, equals (GL0·GR1 − GL1·GR0) divided by the product of the two total rates. -/
theorem barrier_asymmetry_as_single_fraction (GL0 GR0 GL1 GR1 : ℝ) (hGL0 : 0 < GL0) (hGR0 : 0 < GR0) (hGL1 : 0 < GL1) (hGR1 : 0 < GR1) :
    GL0 / (GL0 + GR0) - GL1 / (GL1 + GR1) = (GL0 * GR1 - GL1 * GR0) / ((GL0 + GR0) * (GL1 + GR1)) := by
  field_simp
  ring

/-- With the lead Fermi functions (1±ta)/2 and the gate Fermi functions (1±ua)/2, the expression for the net rate of the cycle through the four charge states reduces to the series rate Gq/(G+q) times (ta − ua)/4. All four variables are taken positive and the denominator nonzero. -/
theorem cycle_rate_for_centred_levels (ta ua G q : ℝ) (hta : 0 < ta) (hua : 0 < ua) (hG : 0 < G) (hq : 0 < q)
    (hne : 1 - ((1 + ta) / 2 - (1 - ta) / 2) * ((1 + ua) / 2 - (1 - ua) / 2) ≠ 0) :
    G * q / (G + q) * ((1 + ta) / 2 * (1 - (1 - ta) / 2) * ((1 - ua) / 2) * (1 - (1 + ua) / 2) - (1 - ta) / 2 * (1 - (1 + ta) / 2) * ((1 + ua) / 2) * (1 - (1 - ua) / 2)) / (1 - ((1 + ta) / 2 - (1 - ta) / 2) * ((1 + ua) / 2 - (1 - ua) / 2)) = G * q / (G + q) * (ta - ua) / 4 := by
  grind

/-- For positive parameters, if 8I/e is the cycle contribution minus the leak between the leads, then collecting terms gives 8I/e = (1+Λ)[ΛΓ_r + (1−Λ)G]t₋ − (1−Λ)[(1+Λ)G − ΛΓ_r]t₊ − 2ΛΓ_r·ua. -/
theorem current_collected_in_tanh_terms (ta tb ua La G q I8 : ℝ) (hta : 0 < ta) (htb : 0 < tb) (hua : 0 < ua) (hLa : 0 < La)
    (hG : 0 < G) (hq : 0 < q)
    (eI8 : I8 = 2 * La * q * (((1 + La) * ta + (1 - La) * tb) / 2 - ua) - G * (1 - La ^ 2) * (tb - ta)) :
    I8 = (1 + La) * (La * q + (1 - La) * G) * ta - (1 - La) * ((1 + La) * G - La * q) * tb - 2 * La * q * ua := by
  subst eI8
  ring

/-- At t₋ = ua, the stall condition of the engine with Λ = 1, the expression for 8I/e at asymmetry Λ > 0 factors as −(1−Λ)[(1+Λ)G − ΛΓ_r](t₊ − ua). -/
theorem current_at_fully_asymmetric_stall_voltage (tb ua La G q : ℝ) (htb : 0 < tb) (hua : 0 < ua) (hLa : 0 < La) (hG : 0 < G) (hq : 0 < q) :
    2 * La * q * (((1 + La) * ua + (1 - La) * tb) / 2 - ua) - G * (1 - La ^ 2) * (tb - ua) = (-(1 - La)) * ((1 + La) * G - La * q) * (tb - ua) := by
  ring

end CycleRateAndCurrentOfA
